import Mathlib

/-!
# Kramers–Heisenberg–Dirac cross section: prefactor and one-level factorisation

A molecule at rest scatters a laser photon (angular frequency wl) into an initially empty mode (angular frequency ws), passing from state i to f by electric dipole coupling in lowest order. In SI units, hb is ħ, ep is ε₀ and cc is the speed of light. The quantisation volume Vol holds nph laser photons. EL2 and ES2 are the squared field factors for absorption and emission; rho counts scattered modes of one polarisation per energy and solid angle.

For randomly oriented molecules near resonance with one nondegenerate level v, without pure dephasing, m1 and m2 are the transition dipole magnitudes for i → v and v → f. De = E_v − E_i − hb·wl is the detuning, taken positive. Gm is the energy half width; v loses population at the rate 2·Gm/hb. sabsS is the absorption cross section and AS the emission rate for v → f at frequency ws.
-/

open Real

namespace KramersHeisenbergDiracCrossSectionPrefactor

/-- The golden-rule factor (2π/hb)·EL2·ES2·rho, divided by the photon flux nph·cc/Vol, equals wl·ws³/(16π²·ep²·cc⁴), the prefactor of the differential scattering cross section. The photon number, the quantisation volume and ħ cancel. -/
theorem golden_rule_factor_over_flux_eq_khd_prefactor (hb ep cc Vol nph wl ws EL2 ES2 rho : ℝ) (hhb : 0 < hb) (hep : 0 < ep) (hcc : 0 < cc)
    (hVol : 0 < Vol) (hnph : 0 < nph) (hwl : 0 < wl) (hws : 0 < ws)
    (eEL2 : EL2 = nph * hb * wl / (2 * ep * Vol)) (eES2 : ES2 = hb * ws / (2 * ep * Vol))
    (erho : rho = Vol * ws ^ 2 / (8 * π ^ 3 * hb * cc ^ 3)) :
    2 * π / hb * EL2 * ES2 * rho / (nph * cc / Vol) = wl * ws ^ 3 / (16 * π ^ 2 * ep ^ 2 * cc ^ 4) := by
  subst erho eES2 eEL2
  field_simp
  ring

/-- For positive detuning, the Lorentzian absorption cross section sabsS times the yield hb·AS/(2·Gm) equals wl·ws³·m1²·m2²/(18π·ep²·cc⁴·(De² + Gm²)), the expression for the orientation-averaged cross section for scattering from i to f through one level. -/
theorem absorption_times_yield_eq_one_level_cross_section (hb ep cc wl ws Gm De m1 m2 AS sabsS : ℝ) (hhb : 0 < hb) (hep : 0 < ep) (hcc : 0 < cc)
    (hwl : 0 < wl) (hws : 0 < ws) (hGm : 0 < Gm) (hDe : 0 < De) (hm1 : 0 < m1) (hm2 : 0 < m2)
    (eAS : AS = ws ^ 3 * m2 ^ 2 / (3 * π * ep * hb * cc ^ 3))
    (esabsS : sabsS = wl * m1 ^ 2 * Gm / (3 * ep * cc * (De ^ 2 + Gm ^ 2))) :
    sabsS * hb * AS / (2 * Gm) = wl * ws ^ 3 * m1 ^ 2 * m2 ^ 2 / (18 * π * ep ^ 2 * cc ^ 4 * (De ^ 2 + Gm ^ 2)) := by
  subst esabsS eAS
  field_simp
  ring

end KramersHeisenbergDiracCrossSectionPrefactor
